import Mathlib

/-!
# Moments in the remainder of Chebyshev and Taylor approximations to the Boys function

The Boys function Fₙ(x) = ∫₀¹ t²ⁿ exp(−xt²) dt is approximated on an interval of width w by a polynomial of degree m ≥ 1, either by Chebyshev interpolation or by Taylor expansion about the centre. The error is largest at the left end, where it is proportional to the average of Fₙ₊ₘ₊₁(ξ). Here ξ is a convex combination of the m+1 nodes and the left end, with weights uniform on the simplex. With S₁ and S₂ the sums of these points' displacements from the centre and of their squares, ξ has mean displacement S₁/(m+2) and mean square displacement (S₁²+S₂)/((m+2)(m+3)). In both cases S₁ = −w/2. Chebyshev nodes give S₂ = (m+3)w²/8; Taylor nodes, merged at the centre, give S₂ = w²/4. These formulas are premises; the theorems verify the subsequent algebra for real w, m > 0.
-/

open Real

namespace MomentsInTheRemainderOfChebyshev

/-- Adding the mean displacement −w/(2(m+2)) to the half-width w/2 places the mean of ξ at the distance w(m+1)/(2(m+2)) from the left end of the interval. -/
theorem mean_offset_from_left_end (w m : ℝ) (hw : 0 < w) (hm : 0 < m) :
    w / 2 - w / (2 * (m + 2)) = w * (m + 1) / (2 * (m + 2)) := by
  field_simp
  ring

/-- For Chebyshev nodes, the variance of ξ, written as the mean square displacement minus the squared mean displacement, equals (m+1)(m+4)w²/(8(m+2)²(m+3)). -/
theorem variance_for_chebyshev_nodes (w m : ℝ) (hw : 0 < w) (hm : 0 < m) :
    (w ^ 2 / 4 + (m + 3) * w ^ 2 / 8) / ((m + 2) * (m + 3)) - (w / (2 * (m + 2))) ^ 2 = (m + 1) * (m + 4) * w ^ 2 / (8 * (m + 2) ^ 2 * (m + 3)) := by
  field_simp
  ring

/-- With all nodes merged at the centre, as for the Taylor polynomial, the mean square displacement of ξ minus its squared mean displacement equals (m+1)w²/(4(m+2)²(m+3)). -/
theorem variance_for_taylor_nodes (w m : ℝ) (hw : 0 < w) (hm : 0 < m) :
    (w ^ 2 / 4 + w ^ 2 / 4) / ((m + 2) * (m + 3)) - (w / (2 * (m + 2))) ^ 2 = (m + 1) * w ^ 2 / (4 * (m + 2) ^ 2 * (m + 3)) := by
  field_simp
  ring

/-- Half the difference between the Chebyshev variance and the Taylor variance of ξ equals (m+1)w²/(16(m+2)(m+3)). -/
theorem half_difference_of_chebyshev_and_taylor_variances (w m : ℝ) (hw : 0 < w) (hm : 0 < m) :
    ((m + 1) * (m + 4) * w ^ 2 / (8 * (m + 2) ^ 2 * (m + 3)) - (m + 1) * w ^ 2 / (4 * (m + 2) ^ 2 * (m + 3))) / 2 = (m + 1) * w ^ 2 / (16 * (m + 2) * (m + 3)) := by
  field_simp
  ring

end MomentsInTheRemainderOfChebyshev
